import Mathlib

/-!
# Steady-state flux in tungsten polishing: the quadratic and its discriminant

In steady polishing of a flat, uniform, isothermal tungsten wafer, ferric ions at fixed bulk concentration Cx reach the surface (mass-transfer coefficient kmx) and oxidize bare metal (first-order rate constant k1x); abrasion clears the oxide (rate constant k2x). With surface concentration Cs and oxide coverage θ, the ferric flux is z = kmx·(Cx − Cs) = k1x·Cs·(1 − θ) = k2x·θ.

Define the ceilings S = kmx·Cx (supply), K = k1x·Cx (reaction) and A = k2x (abrasion). Eliminating Cs and θ gives z² − Bq·z + kmx·k2x·Cx = 0, where Bq = kmx·Cx + k2x + kmx·k2x/k1x is minus the linear coefficient.

With sg = S/A and ep = S/K = kmx/k1x (the inverse Damköhler number), this becomes (sg − θ)(1 − θ) = ep·θ, a quadratic in θ with discriminant Dd = (1 + sg + ep)² − 4·sg. All parameters are positive.
-/

open Real

namespace SteadyStateFluxInTungstenPolishing

/-- For positive z, the flux polynomial z² − Bq·z + kmx·k2x·Cx equals (S − z)(A − z) − S·A·z/K, where S = kmx·Cx, K = k1x·Cx and A = k2x are the supply, reaction and abrasion ceilings. -/
theorem flux_quadratic_in_terms_of_ceilings (z kmx k1x k2x Cx Bq : ℝ) (hz : 0 < z) (hkmx : 0 < kmx) (hk1x : 0 < k1x) (hk2x : 0 < k2x)
    (hCx : 0 < Cx) (eBq : Bq = kmx * Cx + k2x + kmx * k2x / k1x) :
    (kmx * Cx - z) * (k2x - z) - kmx * Cx * k2x * z / (k1x * Cx) = z ^ 2 - z * Bq + kmx * k2x * Cx := by
  subst eBq
  field_simp
  ring

/-- The discriminant Dd = (1 + sg + ep)² − 4·sg of the quadratic for the oxide coverage equals (sg − 1 − ep)² + 4·sg·ep. -/
theorem coverage_discriminant_eq_square_add_product (sg ep Dd : ℝ) (hsg : 0 < sg) (hep : 0 < ep) (eDd : Dd = (1 + sg + ep) ^ 2 - 4 * sg) :
    Dd = (sg - 1 - ep) ^ 2 + 4 * sg * ep := by
  subst eDd
  ring

end SteadyStateFluxInTungstenPolishing
